import Mathlib

/-!
# Site density of voids in a thermal oxide film on silicon

A thermal oxide film on silicon is removed in an anneal at the edges of growing voids. The voids are discs that all open at time t = 0 with zero radius and grow at the same constant edge speed vp. Their centres are placed independently and uniformly over a large plane, with N sites per area. The expected oxide fraction is then exp(−kp·t²), with the rate constant kp = π·N·vp², so the site density is N = kp/(π·vp²). The rate constant comes from coverage readings and the edge speed from void radii. The number ee is the relative error of a time scale on which every measured time is too large by the factor 1 + ee.
-/

open Real

namespace SiteDensityOfVoidsInA

/-- At a fixed rate constant, the logarithmic derivative of the site density with respect to the logarithm of the edge speed is −2. -/
theorem log_derivative_of_site_density_wrt_edge_speed (kp vp : ℝ) (hkp : 0 < kp) (hvp : 0 < vp) :
    vp * deriv (fun vp ↦ log (kp / (π * vp ^ 2))) vp = -2 := by
  have hder : HasDerivAt (fun vp ↦ log (kp / (π * vp ^ 2))) _ vp :=
    ((hasDerivAt_const _ kp).fun_div (((hasDerivAt_id' _).fun_pow 2).const_mul π) (by positivity)).log (by positivity)
  rw [hder.deriv]
  field_simp
  ring

/-- Dividing the rate constant by (1 + ee)² and the edge speed by 1 + ee, as a common stretch of all measured times does, leaves the calculated site density unchanged. -/
theorem site_density_unchanged_by_time_scale_error (kp vp ee : ℝ) (hkp : 0 < kp) (hvp : 0 < vp) (hee : 0 < ee) :
    kp / (1 + ee) ^ 2 / (π * (vp / (1 + ee)) ^ 2) = kp / (π * vp ^ 2) := by
  field_simp

end SiteDensityOfVoidsInA
